import Mathlib

/-!
# Lorentzian identities for instantaneous diffusion in a Hahn echo

In a Hahn echo of randomly placed, dipolar-coupled electron spins, the refocusing pulse flips some neighbours of an observed spin, and each flip makes its precession frequency jump. For neighbours placed independently and uniformly in three dimensions and flipped independently, with both signs of jump equally likely, the reciprocal jumps u form a uniform Poisson process on the real line with density nu. To find the distribution of the total jump, this process is compared with Nn independent points drawn from a normalised Lorentzian, L_w(u) = w/(π(u² + w²)). Here w is the half-width at half-maximum, chosen as Nn/(π·nu) for the comparison, and y = 1/u is the frequency jump belonging to a point u. The theorems are two algebraic steps of this comparison. All variables in them, including Nn, are positive real numbers.
-/

open Real

namespace LorentzianIdentitiesForInstantaneousDiffusionIn

/-- For y > 0, the Lorentzian of half-width w evaluated at 1/y and multiplied by the Jacobian 1/y² equals the Lorentzian of half-width 1/w evaluated at y. -/
theorem lorentzian_of_reciprocal_has_reciprocal_half_width (w y : ℝ) (hw : 0 < w) (hy : 0 < y) :
    w / (π * ((1 / y) ^ 2 + w ^ 2)) / y ^ 2 = 1 / w / (π * (y ^ 2 + 1 / w ^ 2)) := by
  field_simp
  ring

/-- For u > 0, the mean density of the comparison points, Nn times the Lorentzian of half-width Nn/(π·nu) at u, equals nu/(1 + (u·π·nu/Nn)²). -/
theorem mean_density_of_lorentzian_comparison_points (u Nn nu : ℝ) (hu : 0 < u) (hNn : 0 < Nn) (hnu : 0 < nu) :
    Nn * (Nn / (π * nu)) / (π * (u ^ 2 + (Nn / (π * nu)) ^ 2)) = nu / (1 + (u * π * nu / Nn) ^ 2) := by
  field_simp
  ring

end LorentzianIdentitiesForInstantaneousDiffusionIn
